import Mathlib

/-!
# Brownian paths in imaginary time: a drifted step and the harmonic oscillator

A particle of mass m on a line is described in imaginary time by Brownian paths with diffusion constant Dd = ħ²/2m. Over a time step dt, the displacement y is Gaussian with variance 2·Dd·dt and mean zero, or mean b·dt when a drift b is added.

For the oscillator V = mω²x²/2, scaled by a factor lam, a path of duration T starts at x = 0, has a free end and carries the weight exp(−lam·∫V dt). With Th = ħωT, the mean weight Z obeys ln Z = −½ ln cosh(Th·√lam), which is taken as given. Let r be the time average of x² along the path, divided by the ground-state variance ħ/(2mω). The weight is then exp(−lam·Th·r/4), so the weighted mean of r is −4/Th times the derivative of ln Z with respect to lam.
-/

open Real

namespace BrownianPathsInImaginaryTimeA

/-- For positive Dd and dt, the exponent of the Gaussian step density with drift b minus the exponent without drift equals b·y/(2·Dd) − b²·dt/(4·Dd). -/
theorem gaussian_step_exponent_difference_with_drift (y b Dd dt : ℝ) (hDd : 0 < Dd) (hdt : 0 < dt) :
    (y ^ 2 - (y - b * dt) ^ 2) / (4 * Dd * dt) = b * y / (2 * Dd) - b ^ 2 * dt / (4 * Dd) := by
  field_simp
  ring

/-- For Th > 0, −4/Th times the derivative of −½ ln cosh(Th·√lam) with respect to lam at lam = 1, the expression for the weighted mean of r, equals tanh Th. -/
theorem scaled_derivative_of_oscillator_log_weight_eq_tanh (Th : ℝ) (hTh : 0 < Th) :
    (-4) / Th * deriv (fun lam ↦ (-log (cosh (Th * √lam))) / 2) 1 = tanh Th := by
  have hder : HasDerivAt (fun lam ↦ (-log (cosh (Th * √lam))) / 2) _ 1 :=
    ((((hasDerivAt_id' _).sqrt (by positivity)).const_mul Th).cosh.log (by positivity)).fun_neg.div_const 2
  rw [hder.deriv]
  simp only [Real.sinh_eq, Real.cosh_eq, Real.tanh_eq_sinh_div_cosh]
  field_simp
  ring

end BrownianPathsInImaginaryTimeA
